import Mathlib

/-!
# The on state of a threshold switch in a relaxation oscillator

A source of voltage Vs feeds, through a load resistance Rl, a capacitance Cs in parallel with a threshold switch. In the model, the switch carries no current until its voltage rises to the threshold Vt. It then acts as an ohmic resistance Ro until the voltage falls to a holding value. Switching is instantaneous, the parameters are constant, and there is no inductance. The theorems concern the on state, where by Kirchhoff's current law the capacitor current is the load current minus the switch current. The symbol x is the voltage across the switch, and t is the time since it turned on. All these quantities are taken as positive. The comments write Rp = Rl·Ro/(Rl + Ro) for the parallel resistance and Von = Vs·Ro/(Rl + Ro) for the voltage-divider voltage.
-/

open Real

namespace TheOnStateOfAThreshold

/-- The load current (Vs − x)/Rl minus the switch current x/Ro equals (Von − x)/Rp, the current from a source Von through the resistance Rp. -/
theorem on_state_net_current_eq_thevenin_form (x Vs Rl Ro : ℝ) (hx : 0 < x) (hVs : 0 < Vs) (hRl : 0 < Rl) (hRo : 0 < Ro) :
    (Vs - x) / Rl - x / Ro = (Vs * Ro / (Rl + Ro) - x) / (Rl * Ro / (Rl + Ro)) := by
  field_simp
  ring

/-- The voltage V(t) = Von + (Vt − Von)·exp(−t/(Rp·Cs)) satisfies the on-state circuit equation Cs·dV/dt = Vs/Rl − (1/Rl + 1/Ro)·V for t > 0. -/
theorem exponential_relaxation_solves_on_state_equation (t Vs Rl Ro Cs Vt : ℝ) (ht : 0 < t) (hVs : 0 < Vs) (hRl : 0 < Rl) (hRo : 0 < Ro)
    (hCs : 0 < Cs) (hVt : 0 < Vt) :
    Cs * deriv (fun t ↦ Vs * Ro / (Rl + Ro) + (Vt - Vs * Ro / (Rl + Ro)) * exp ((-t) * (Rl + Ro) / (Rl * Ro * Cs))) t = Vs / Rl - (1 / Rl + 1 / Ro) * (Vs * Ro / (Rl + Ro) + (Vt - Vs * Ro / (Rl + Ro)) * exp ((-t) * (Rl + Ro) / (Rl * Ro * Cs))) := by
  have hder : HasDerivAt (fun t ↦ Vs * Ro / (Rl + Ro) + (Vt - Vs * Ro / (Rl + Ro)) * exp ((-t) * (Rl + Ro) / (Rl * Ro * Cs))) _ t :=
    ((((hasDerivAt_id' _).fun_neg.mul_const (Rl + Ro)).div_const (Rl * Ro * Cs)).exp.const_mul (Vt - Vs * Ro / (Rl + Ro))).const_add (Vs * Ro / (Rl + Ro))
  rw [hder.deriv]
  field_simp
  ring

/-- At fixed load, the logarithmic sensitivity of the parallel resistance to the on resistance, Ro·d(ln Rp)/dRo, equals Rl/(Rl + Ro). -/
theorem log_sensitivity_of_parallel_resistance_to_on_resistance (Rl Ro : ℝ) (hRl : 0 < Rl) (hRo : 0 < Ro) :
    Ro * deriv (fun Ro ↦ log (Rl * Ro / (Rl + Ro))) Ro = Rl / (Rl + Ro) := by
  have hder : HasDerivAt (fun Ro ↦ log (Rl * Ro / (Rl + Ro))) _ Ro :=
    (((hasDerivAt_id' _).const_mul Rl).fun_div ((hasDerivAt_id' _).const_add Rl) (by positivity)).log (by positivity)
  rw [hder.deriv]
  field_simp
  ring

/-- At fixed source voltage and load, the logarithmic sensitivity of the divider voltage to the on resistance, Ro·d(ln Von)/dRo, equals Rl/(Rl + Ro). -/
theorem log_sensitivity_of_divider_voltage_to_on_resistance (Vs Rl Ro : ℝ) (hVs : 0 < Vs) (hRl : 0 < Rl) (hRo : 0 < Ro) :
    Ro * deriv (fun Ro ↦ log (Vs * Ro / (Rl + Ro))) Ro = Rl / (Rl + Ro) := by
  have hder : HasDerivAt (fun Ro ↦ log (Vs * Ro / (Rl + Ro))) _ Ro :=
    (((hasDerivAt_id' _).const_mul Vs).fun_div ((hasDerivAt_id' _).const_add Rl) (by positivity)).log (by positivity)
  rw [hder.deriv]
  field_simp
  ring

end TheOnStateOfAThreshold
